import Mathlib

/-!
# Interface traps and threshold coupling in a fully depleted film

A fully depleted, uniformly doped p-type film lies between front and back gate oxides. Mobile charge is neglected; interface traps stay in equilibrium. x is the distance from the front interface, t the film thickness, pf and pb the front and back surface potentials, and w the magnitude of the acceptor charge per volume over the film permittivity.

The coupling product multiplies the two threshold slopes, each the derivative of a channel's threshold voltage with respect to the opposite gate's voltage. Per area, ks, ko and kb are the capacitances of film, front oxide and buried oxide, and kf and kr the front and back trap capacitances (minus the derivative of trap charge with respect to surface potential); z scales both trap capacitances. In the last theorem, kf and kr instead mean these trap capacitances divided by ks + ko and ks + kb, respectively.
-/

open Real

namespace InterfaceTrapsAndThresholdCouplingIn

/-- For the given potential profile, the electric field at the front interface, counted positive toward the back, is (pf − pb)/t + wt/2. -/
theorem field_at_front_interface (t pf pb w : ℝ) (ht : 0 < t) (hpf : 0 < pf) (hpb : 0 < pb) (hw : 0 < w) :
    -deriv (fun x ↦ pf + (pb - pf) * x / t - w * x * (t - x) / 2) 0 = (pf - pb) / t + w * t / 2 := by
  have hder : HasDerivAt (fun x ↦ pf + (pb - pf) * x / t - w * x * (t - x) / 2) _ 0 :=
    ((((hasDerivAt_id' _).const_mul (pb - pf)).div_const t).const_add pf).fun_sub ((((hasDerivAt_id' _).const_mul w).fun_mul ((hasDerivAt_id' _).const_sub t)).div_const 2)
  rw [hder.deriv]
  ring

/-- For the same profile, the derivative of the potential with respect to x at the back interface is (pb − pf)/t + wt/2. -/
theorem potential_gradient_at_back_interface (t pf pb w : ℝ) (ht : 0 < t) (hpf : 0 < pf) (hpb : 0 < pb) (hw : 0 < w) :
    deriv (fun x ↦ pf + (pb - pf) * x / t - w * x * (t - x) / 2) t = (pb - pf) / t + w * t / 2 := by
  have hder : HasDerivAt (fun x ↦ pf + (pb - pf) * x / t - w * x * (t - x) / 2) _ t :=
    ((((hasDerivAt_id' _).const_mul (pb - pf)).div_const t).const_add pf).fun_sub ((((hasDerivAt_id' _).const_mul w).fun_mul ((hasDerivAt_id' _).const_sub t)).div_const 2)
  rw [hder.deriv]
  ring

/-- When the back surface potential is zero, the potential in the film is the product of 1 − x/t and a second factor linear in x. -/
theorem potential_factorises_for_zero_back_potential (x t pf w : ℝ) (hx : 0 < x) (ht : 0 < t) (hpf : 0 < pf) (hw : 0 < w) :
    pf + (0 - pf) * x / t - w * x * (t - x) / 2 = (1 - x / t) * (pf - w * t ^ 2 / 2 * x / t) := by
  field_simp
  ring

/-- The derivative of the coupling product with respect to the trap scale z, taken at zero traps, is minus the trap-free product times the sum of kf/(ks + ko) and kr/(ks + kb). -/
theorem first_order_trap_correction_to_coupling_product (ks ko kb kf kr : ℝ) (hks : 0 < ks) (hko : 0 < ko) (hkb : 0 < kb) (hkf : 0 < kf)
    (hkr : 0 < kr) (hne : (ks + ko + 0 * kf) * (ks + kb + 0 * kr) ≠ 0) :
    deriv (fun z ↦ ks ^ 2 / ((ks + ko + z * kf) * (ks + kb + z * kr))) 0 = (-ks ^ 2) / ((ks + ko) * (ks + kb)) * (kf / (ks + ko) + kr / (ks + kb)) := by
  have hder : HasDerivAt (fun z ↦ ks ^ 2 / ((ks + ko + z * kf) * (ks + kb + z * kr))) _ 0 :=
    (hasDerivAt_const _ (ks ^ 2)).fun_div ((((hasDerivAt_id' _).mul_const kf).const_add (ks + ko)).fun_mul (((hasDerivAt_id' _).mul_const kr).const_add (ks + kb))) (by positivity)
  rw [hder.deriv]
  field_simp
  ring

/-- The first-order relative drop of the coupling product, kf + kr, minus the full relative drop, 1 − 1/((1 + kf)(1 + kr)), equals the fraction on the right-hand side. -/
theorem first_order_drop_minus_full_drop (kf kr : ℝ) (hkf : 0 < kf) (hkr : 0 < kr) :
    kf + kr - 1 + 1 / ((1 + kf) * (1 + kr)) = (kf ^ 2 + kf * kr + kr ^ 2 + kf * kr * (kf + kr)) / ((1 + kf) * (1 + kr)) := by
  field_simp
  ring

end InterfaceTrapsAndThresholdCouplingIn
